import Mathlib

/-!
# Wafer currents and mean gate voltage in a two-zone plasma

A floating, conducting wafer with insulated gates lies under a plasma of uniform density and uniform electron temperature. Ions enter the sheath at the Bohm speed, and the electrons are Maxwellian. The plasma potential has one value over the centre of the wafer and another over its edge ring. The wafer is an equipotential with zero total current, and each gate draws no net current.

f is the area fraction of the edge ring. x is the plasma potential over the edge minus that over the centre, divided by the electron temperature in volts; here x > 0. With S = 1 − f + f·exp(−x), the oxide voltage (gate minus wafer), divided by the electron temperature in volts, is log S at the centre and x + log S at the edge. Current densities are positive when positive charge arrives at the wafer.
-/

open Real

namespace WaferCurrentsAndMeanGateVoltage

/-- The net current density to the wafer at the centre, divided by the ion current density, is 1 − 1/S, which equals −f(1 − exp(−x))/S. -/
theorem centre_current_density_ratio (x f : ℝ) (hx : 0 < x) (hf : 0 < f) (hne : 1 - f + f * exp (-x) ≠ 0) :
    1 - 1 / (1 - f + f * exp (-x)) = (-f) * (1 - exp (-x)) / (1 - f + f * exp (-x)) := by
  field_simp
  ring

/-- The net current density to the wafer at the edge, divided by the ion current density, is 1 − exp(−x)/S, which equals (1 − f)(1 − exp(−x))/S. -/
theorem edge_current_density_ratio (x f : ℝ) (hx : 0 < x) (hf : 0 < f) (hne : 1 - f + f * exp (-x) ≠ 0) :
    1 - exp (-x) / (1 - f + f * exp (-x)) = (1 - f) * (1 - exp (-x)) / (1 - f + f * exp (-x)) := by
  grind

/-- The area-averaged oxide voltage, divided by the electron temperature in volts, is f·x + log S. Its derivative with respect to x at fixed f is f(1 − f)(1 − exp(−x))/S. -/
theorem deriv_mean_oxide_voltage (x f : ℝ) (hx : 0 < x) (hf : 0 < f) (hne : 1 - f + f * exp (-x) ≠ 0) :
    deriv (fun x ↦ f * x + log (1 - f + f * exp (-x))) x = f * (1 - f) * (1 - exp (-x)) / (1 - f + f * exp (-x)) := by
  have hder : HasDerivAt (fun x ↦ f * x + log (1 - f + f * exp (-x))) _ x :=
    ((hasDerivAt_id' _).const_mul f).fun_add ((((hasDerivAt_id' _).fun_neg.exp.const_mul f).const_add (1 - f)).log hne)
  rw [hder.deriv]
  field_simp
  ring

end WaferCurrentsAndMeanGateVoltage
